import Mathlib

/-!
# Elastic recoil detection: recoil energy, cross section and hydrogen fraction

Ions eject recoil atoms from a thin film. Collisions are elastic, nonrelativistic and purely Coulomb, with free targets initially at rest. The projectile has mass m1, speed vv, momentum p0, energy En and atomic number Z₁; kk = Z₁e²/(4πε₀). The target has mass m2 and atomic number z2, and recoils at laboratory angle ph to the beam. The differential recoil cross section is a²/cos³(ph), with the length a = kk·z2·(m1+m2)/(2·m2·En). The cross section for target mass m2 divided by that for another target mass m3 depends on m1 only through the factor G = ((m1+m2)/(m1+m3))². For hydrogenated silicon, yh and ys are the independent Poisson counts of hydrogen and silicon recoils, and ww is the silicon cross section divided by the hydrogen one, so the atomic fraction of hydrogen is x = ww·yh/(ww·yh+ys).
-/

open Real

namespace ElasticRecoilDetectionRecoilEnergyCross

/-- With the recoil momentum p₂ = 2·m2·p0·cos(ph)/(m1+m2) and the projectile's final squared momentum p0² + p₂² − 2·p0·p₂·cos(ph) given by momentum conservation, the two final kinetic energies add up to the initial one, p0²/(2·m1). -/
theorem recoil_momentum_satisfies_energy_conservation (m1 m2 p0 ph : ℝ) (hm1 : 0 < m1) (hm2 : 0 < m2) (hp0 : 0 < p0) (hph : 0 < ph) :
    (p0 ^ 2 + (2 * m2 * p0 * cos ph / (m1 + m2)) ^ 2 - 2 * p0 * (2 * m2 * p0 * cos ph / (m1 + m2)) * cos ph) / (2 * m1) + (2 * m2 * p0 * cos ph / (m1 + m2)) ^ 2 / (2 * m2) = p0 ^ 2 / (2 * m1) := by
  field_simp
  ring

/-- A target with recoil momentum 2μ·vv·cos(ph), where μ = m1·m2/(m1+m2) is the reduced mass, has a kinetic energy equal to 4·m1·m2·cos²(ph)/(m1+m2)² times the incident energy m1·vv²/2. -/
theorem recoil_energy_from_recoil_momentum (m1 m2 vv ph : ℝ) (hm1 : 0 < m1) (hm2 : 0 < m2) (hvv : 0 < vv) (hph : 0 < ph) :
    (2 * m1 * m2 / (m1 + m2) * vv * cos ph) ^ 2 / (2 * m2) = 4 * m1 * m2 / (m1 + m2) ^ 2 * (m1 * vv ^ 2 / 2) * (cos ph) ^ 2 := by
  field_simp
  ring

/-- The variance of the hydrogen fraction x from first-order propagation of the Poisson counting errors, (∂x/∂yh)²·yh + (∂x/∂ys)²·ys, equals x²(1−x)²(1/yh + 1/ys). -/
theorem propagated_counting_variance_of_hydrogen_fraction (yh ys ww : ℝ) (hyh : 0 < yh) (hys : 0 < ys) (hww : 0 < ww) :
    (deriv (fun yh ↦ ww * yh / (ww * yh + ys)) yh) ^ 2 * yh + (deriv (fun ys ↦ ww * yh / (ww * yh + ys)) ys) ^ 2 * ys = (ww * yh / (ww * yh + ys) * (1 - ww * yh / (ww * yh + ys))) ^ 2 * (1 / yh + 1 / ys) := by
  have hder1 : HasDerivAt (fun yh ↦ ww * yh / (ww * yh + ys)) _ yh :=
    ((hasDerivAt_id' _).const_mul ww).fun_div (((hasDerivAt_id' _).const_mul ww).add_const ys) (by positivity)
  have hder2 : HasDerivAt (fun ys ↦ ww * yh / (ww * yh + ys)) _ ys :=
    (hasDerivAt_const _ (ww * yh)).fun_div ((hasDerivAt_id' _).const_add (ww * yh)) (by positivity)
  rw [hder1.deriv, hder2.deriv]
  field_simp
  ring

/-- The prefactor a² of the recoil cross section is the product of the target-independent factor (kk·m1/(2·En))², the target's squared charge-to-mass ratio (z2/m2)² and the mass factor (1 + m2/m1)². -/
theorem cross_section_prefactor_factorization (m1 m2 z2 En kk : ℝ) (hm1 : 0 < m1) (hm2 : 0 < m2) (hz2 : 0 < z2) (hEn : 0 < En)
    (hkk : 0 < kk) :
    (kk * z2 * (m1 + m2) / (2 * m2 * En)) ^ 2 = (kk * m1 / (2 * En)) ^ 2 * (z2 / m2) ^ 2 * (1 + m2 / m1) ^ 2 := by
  field_simp

/-- The factor G in the ratio of the cross sections for target masses m2 and m3 has the derivative 2(m1+m2)(m3−m2)/(m1+m3)³ with respect to the projectile mass m1. -/
theorem derivative_of_mass_factor_in_cross_section_ratio (m1 m2 m3 : ℝ) (hm1 : 0 < m1) (hm2 : 0 < m2) (hm3 : 0 < m3) :
    deriv (fun m1 ↦ ((m1 + m2) / (m1 + m3)) ^ 2) m1 = 2 * (m1 + m2) * (m3 - m2) / (m1 + m3) ^ 3 := by
  have hder : HasDerivAt (fun m1 ↦ ((m1 + m2) / (m1 + m3)) ^ 2) _ m1 :=
    (((hasDerivAt_id' _).add_const m2).fun_div ((hasDerivAt_id' _).add_const m3) (by positivity)).fun_pow 2
  rw [hder.deriv]
  grind

end ElasticRecoilDetectionRecoilEnergyCross
